import Mathlib

/-!
# Static screening of a remote charge by a two-dimensional hole sheet

A thin sheet of holes with a parabolic band at zero temperature screens a fixed point charge +e at distance d from it. The permittivity ε is uniform, and the sheet responds linearly and statically in the random-phase approximation.

The response at in-plane wavevector q contains an integral over the angle φ between q and the hole wavevector, whose magnitude is k. For 2k > q, the substitution t = tan(φ/2) turns its integrand into 2/(al² − bt²t²), with al = √(2kq + q²) and bt = √(2kq − q²).

In the screened potential energy, v = e²/(2ε), and D is the density of states per area, counting spin and valleys. D is also the static response for q up to twice the Fermi wavevector. The product vD is the screening wavevector.
-/

open Real

namespace StaticScreeningOfARemoteCharge

/-- For t > 0 away from the pole at t = al/bt, the derivative of ln|(al + bt·t)/(al − bt·t)|/(al·bt) with respect to t is the integrand 2/(al² − bt²t²) of the angular integral. -/
theorem deriv_log_eq_angular_response_integrand (t al bt : ℝ) (ht : 0 < t) (hal : 0 < al) (hbt : 0 < bt) (hne : al - bt * t ≠ 0)
    (hne1 : al ^ 2 - bt ^ 2 * t ^ 2 ≠ 0) :
    deriv (fun t ↦ log ((al + bt * t) / (al - bt * t)) / (al * bt)) t = 2 / (al ^ 2 - bt ^ 2 * t ^ 2) := by
  have hder : HasDerivAt (fun t ↦ log ((al + bt * t) / (al - bt * t)) / (al * bt)) _ t :=
    (((((hasDerivAt_id' _).const_mul bt).const_add al).fun_div (((hasDerivAt_id' _).const_mul bt).const_sub al) hne).log (by positivity)).div_const (al * bt)
  rw [hder.deriv]
  field_simp
  ring

/-- The unscreened potential energy v·exp(−qd)/q of a hole, divided by the screening factor 1 + vD/q, equals exp(−qd)/D divided by 1 + q/(vD). -/
theorem screened_potential_energy_eq_density_of_states_form (q d v D : ℝ) (hq : 0 < q) (hd : 0 < d) (hv : 0 < v) (hD : 0 < D) :
    v * exp ((-q) * d) / (q * (1 + v * D / q)) = exp ((-q) * d) / (D * (1 + q / (v * D))) := by
  field_simp
  ring

end StaticScreeningOfARemoteCharge
